import Mathlib

/-!
# Gas content and gas exchange of a bubble nucleus in water

A spherical gas nucleus of radius r sits in water at pressure Pl. It holds ideal gas and water vapour of pressure w, and is in mechanical balance with the surface tension g, so its gas pressure is Pl − w + 2g/r. The symbol th is the gas constant times the absolute temperature.

When the water is heated from temperature t1 to tt at fixed dissolved concentration, the equilibrium pressure of the dissolved gas is multiplied by the exponential of q1 · (1/t1 − 1/tt). Here q1 is the constant molar heat released on dissolving, divided by the gas constant.

In the case of two gases, the nucleus holds only gas 2, at pressure Pg, and the water holds only gas 1, with equilibrium pressure Pg/2. Each gas enters at a rate per area equal to its transfer coefficient times its equilibrium pressure minus its pressure in the nucleus. The coefficient is kk for gas 1 and kk/10 for gas 2.
-/

open Real

namespace GasContentAndGasExchangeOf

/-- At fixed liquid pressure and temperature, the derivative of the amount of gas in the nucleus with respect to its radius is 4πr/th · ((Pl − w)r + 4g/3). -/
theorem deriv_gas_amount_wrt_radius (r Pl w g th : ℝ) (hr : 0 < r) (hPl : 0 < Pl) (hw : 0 < w) (hg : 0 < g) (hth : 0 < th) :
    deriv (fun r ↦ 4 * π * r ^ 3 / (3 * th) * (Pl - w + 2 * g / r)) r = 4 * π * r / th * ((Pl - w) * r + 4 * g / 3) := by
  have hder : HasDerivAt (fun r ↦ 4 * π * r ^ 3 / (3 * th) * (Pl - w + 2 * g / r)) _ r :=
    ((((hasDerivAt_id' _).fun_pow 3).const_mul (4 * π)).div_const (3 * th)).fun_mul (((hasDerivAt_const _ (2 * g)).fun_div (hasDerivAt_id' _) (by positivity)).const_add (Pl - w))
  rw [hder.deriv]
  field_simp
  ring

/-- The derivative of the exponent in the equilibrium gas pressure with respect to the temperature tt is q1/tt². -/
theorem deriv_equilibrium_pressure_exponent_wrt_temperature (q1 t1 tt : ℝ) (hq1 : 0 < q1) (ht1 : 0 < t1) (htt : 0 < tt) :
    deriv (fun tt ↦ q1 * (1 / t1 - 1 / tt)) tt = q1 / tt ^ 2 := by
  have hder : HasDerivAt (fun tt ↦ q1 * (1 / t1 - 1 / tt)) _ tt :=
    (((hasDerivAt_const _ 1).fun_div (hasDerivAt_id' _) (by positivity)).const_sub (1 / t1)).const_mul q1
  rw [hder.deriv]
  ring

/-- With gas 1 entering the nucleus and gas 2 leaving it, the net inflow of gas per area is 2/5 · kk · Pg. -/
theorem net_inflow_per_area_of_two_gases (kk Pg : ℝ) (hkk : 0 < kk) (hPg : 0 < Pg) :
    kk * (Pg / 2 - 0) + kk / 10 * (0 - Pg) = 2 * kk * Pg / 5 := by
  ring

end GasContentAndGasExchangeOf
